import Mathlib

/-!
# Spanning-tree identities for a pumped four-level laser ion

A model laser ion of the Nd:YAG type jumps between four levels: ground level 1, lower and upper laser levels 2 and 3, and pump level 4. The positive rates are p (pump, both 1→4 and 4→1), u (4→3), ub (3→4), v (3→2), vb (2→3), w (2→1), wb (1→2), x (3→1) and xb (1→3). The total escape rates from levels 2, 3, 4 are r2, r3, r4.

The weight of a set of jumps is the product of their rates. A forest sum adds the weights of all cycle-free sets with one jump out of each level except chosen roots. F13 and F14 have roots {1,3} and {1,4}. The spanning-tree sums t1, t2, t3 have the single roots 1, 2, 3 and are proportional to the stationary populations. The sums' explicit expressions are hypotheses. Gs and Hs are pump-independent combinations of rates.
-/

open Real

namespace SpanningTreeIdentitiesForAPumped

/-- The escape rate from level 3 times the forest sum rooted on {1,3} equals the tree sum of level 1 plus the weights of the cycles 3→2→3 and 3→4→3, multiplied by r4 and r2 respectively. -/
theorem escape_rate_times_forest_sum_eq_tree_sum_add_cycle_terms (p u ub v vb w x r2 r4 F13 r3 t1 : ℝ) (hp : 0 < p) (hu : 0 < u) (hub : 0 < ub)
    (hv : 0 < v) (hvb : 0 < vb) (hw : 0 < w) (hx : 0 < x) (er2 : r2 = w + vb)
    (er4 : r4 = u + p) (eF13 : F13 = r2 * r4) (er3 : r3 = x + v + ub)
    (et1 : t1 = x * r2 * r4 + v * w * r4 + ub * p * r2) :
    r3 * F13 = t1 + v * vb * r4 + u * ub * r2 := by
  subst et1 er3 eF13 er4 er2
  ring

/-- The tree sum of level 1 times the pump rate, the unnormalised one-way flux on 1→4, splits into the weights of the cycles 1→4→3→2→1, 1→4→3→1 and 1→4→1, multiplied by their forest sums 1, r2 and F14 respectively. -/
theorem tree_sum_times_pump_rate_eq_sum_over_cycles (p u ub v vb w x r2 F14 r4 t1 : ℝ) (hp : 0 < p) (hu : 0 < u) (hub : 0 < ub) (hv : 0 < v)
    (hvb : 0 < vb) (hw : 0 < w) (hx : 0 < x) (er2 : r2 = w + vb)
    (eF14 : F14 = (x + ub) * r2 + v * w) (er4 : r4 = u + p)
    (et1 : t1 = x * r2 * r4 + v * w * r4 + ub * p * r2) :
    t1 * p = p * u * v * w + p * u * x * r2 + p * p * F14 := by
  subst et1 er4 eF14 er2
  ring

/-- The difference t3 − t2 between the tree sums of the upper and lower laser levels, the unnormalised population inversion, equals Hs·p − u·Gs, an affine function of the pump rate p. -/
theorem laser_level_tree_sum_difference_affine_in_pump_rate (p u ub v vb w wb x xb r2 Gs Hs r4 t2 t3 : ℝ) (hp : 0 < p) (hu : 0 < u) (hub : 0 < ub)
    (hv : 0 < v) (hvb : 0 < vb) (hw : 0 < w) (hwb : 0 < wb) (hx : 0 < x) (hxb : 0 < xb)
    (er2 : r2 = w + vb) (eGs : Gs = wb * (v + x - vb) - xb * (r2 - v))
    (eHs : Hs = u * (r2 - v) - ub * wb - Gs) (er4 : r4 = u + p)
    (et2 : t2 = wb * (x * r4 + ub * p) + v * (xb * r4 + p * u) + v * wb * r4)
    (et3 : t3 = xb * r2 * r4 + wb * vb * r4 + p * u * r2) :
    t3 - t2 = Hs * p - u * Gs := by
  subst et3 et2 er4 eHs eGs er2
  ring

end SpanningTreeIdentitiesForAPumped
